import Mathlib

/-!
# Stability and subthreshold swing of a negative-capacitance transistor gate

A transistor gate stacks a ferroelectric, an oxide and a semiconductor, all carrying charge Q; charges and capacitances are per area. Co is the oxide capacitance, Cz (also Csp) the semiconductor's differential capacitance, and −Cf the ferroelectric's negative differential capacitance. Here 1/Cf = aa·tt, where tt is the ferroelectric thickness and aa = a(1−3Q²/D₀²) comes from the Landau energy density −aQ²/2 + aQ⁴/(4D₀²). The body factor msym, the derivative of gate voltage with respect to surface potential p, is 1 + Cz/Co − Cz/Cf. The subthreshold swing is ln(10)·vv·msym, with thermal voltage vv = kT/q; the gate is stable and steeper than thermal in the window 0 < msym < 1. In a model channel, an electron sheet of density n₀·exp(p/vv) lies on a carrier-free layer of capacitance Cb above a grounded electrode; qn is the elementary charge q times n₀.
-/

open Real

namespace StabilityAndSubthresholdSwingOfA

/-- When Cf equals the series capacitance Co·Cz/(Co + Cz) of oxide and semiconductor, one plus the body factor equals 1, so the body factor is zero. -/
theorem body_factor_zero_at_lower_edge (Co Cz : ℝ) (hCo : 0 < Co) (hCz : 0 < Cz) :
    1 + (1 + Cz / Co - Cz / (Co * Cz / (Co + Cz))) = 1 := by
  field_simp
  ring

/-- When Cf equals the oxide capacitance Co, the body factor is 1. -/
theorem body_factor_one_at_upper_edge (Co Cz : ℝ) (hCo : 0 < Co) (hCz : 0 < Cz) :
    1 + Cz / Co - Cz / Co = 1 := by
  ring

/-- With Cf = 1/(aa·tt), the body factor equals (t_max − tt)/(t_max − t_min), where t_min = 1/(aa·Co) and t_max = (1/Co + 1/Cz)/aa. -/
theorem body_factor_linear_in_thickness (aa tt Co Cz : ℝ) (haa : 0 < aa) (htt : 0 < tt) (hCo : 0 < Co) (hCz : 0 < Cz)
    (hne : (1 / Co + 1 / Cz) / aa - 1 / (aa * Co) ≠ 0) :
    1 + Cz / Co - Cz / (1 / (aa * tt)) = ((1 / Co + 1 / Cz) / aa - tt) / ((1 / Co + 1 / Cz) / aa - 1 / (aa * Co)) := by
  grind

/-- The window's upper edge Co exceeds its lower edge, the series capacitance Co·Cz/(Co + Cz), by Co²/(Co + Cz). -/
theorem capacitance_window_width (Co Cz : ℝ) (hCo : 0 < Co) (hCz : 0 < Cz) :
    Co - Co * Cz / (Co + Cz) = Co ^ 2 / (Co + Cz) := by
  field_simp
  ring

/-- The derivative of the charge Cb·p + qn·exp(p/vv) with respect to the surface potential p is the semiconductor capacitance Csp = Cb + qn·exp(p/vv)/vv. -/
theorem semiconductor_capacitance_of_model_channel (Cb qn vv p Csp : ℝ) (hCb : 0 < Cb) (hqn : 0 < qn) (hvv : 0 < vv) (hp : 0 < p)
    (eCsp : Csp = Cb + qn * exp (p / vv) / vv) :
    deriv (fun p ↦ Cb * p + qn * exp (p / vv)) p = Csp := by
  subst eCsp
  have hder : HasDerivAt (fun p ↦ Cb * p + qn * exp (p / vv)) _ p :=
    ((hasDerivAt_id' _).const_mul Cb).fun_add (((hasDerivAt_id' _).div_const vv).exp.const_mul qn)
  rw [hder.deriv]
  ring

/-- The body factor equals 1 minus the semiconductor capacitance Cz times the difference of inverse capacitances 1/Cf − 1/Co. -/
theorem body_factor_from_inverse_capacitance_difference (Co Cf Cz msym : ℝ) (hCo : 0 < Co) (hCf : 0 < Cf) (hCz : 0 < Cz)
    (emsym : msym = 1 + Cz / Co - Cz / Cf) :
    msym = 1 - Cz * (1 / Cf - 1 / Co) := by
  subst emsym
  ring

end StabilityAndSubthresholdSwingOfA
